import Mathlib

/-!
# Transistor channel: drift-diffusion current and small-signal response at zero drain bias

A uniform transistor channel has mobile charge magnitude Q per area, electrostatic potential ψ and quasi-Fermi potential V. Two drift-diffusion examples use dimensionless position x, ψ = sin x, V = x², and unit width and mobility.

At zero drain bias, with channel capacitance C and conductance G₀, the small-signal energy is C(p1²+p1·p2+p2²)/6, where p1, p2 are source and drain voltage changes relative to the gate. In the sinh profile, p1, p2 are source and drain amplitudes at fixed gate voltage, xi is position over channel length, and z replaces the complex θ (θ² = jωC/G₀, angular frequency ω) by a real number.

For Boltzmann holes with constant mobility, the reduced charge yy = Q/(Cox·φt) obeys yy + ln yy = (u+VT)/φt. Here Cox is gate capacitance per area, φt thermal voltage, VT threshold voltage, and u is V minus the gate voltage.
-/

open Real

namespace TransistorChannelDriftDiffusionCurrentAnd

/-- For holes with Q = f(V − ψ), f(s) = ln(1 + exp s) and diffusion coefficient f/f′, and for the example profiles ψ = sin x and V = x² at x > 0, the drift and diffusion currents add up to −Q·dV/dx = −Q·2x. -/
theorem hole_drift_plus_diffusion_eq_quasi_fermi_gradient_example (x : ℝ) (hx : 0 < x) :
    (-log (1 + exp (x ^ 2 - sin x))) * deriv (fun x ↦ sin x) x - log (1 + exp (x ^ 2 - sin x)) * (1 + exp (sin x - x ^ 2)) * deriv (fun x ↦ log (1 + exp (x ^ 2 - sin x))) x = (-log (1 + exp (x ^ 2 - sin x))) * 2 * x := by
  have hder1 : HasDerivAt (fun x ↦ sin x) _ x :=
    (hasDerivAt_id' _).sin
  have hder2 : HasDerivAt (fun x ↦ log (1 + exp (x ^ 2 - sin x))) _ x :=
    ((((hasDerivAt_id' _).fun_pow 2).fun_sub (hasDerivAt_id' _).sin).exp.const_add 1).log (by positivity)
  rw [hder1.deriv, hder2.deriv]
  simp only [Real.exp_add, Real.exp_sub, Real.exp_neg]
  field_simp
  ring

/-- For electrons with Q = exp(ψ − V), and for the example profiles ψ = sin x and V = x² at x > 0, the drift current −Q·dψ/dx and the diffusion current dQ/dx add up to −Q·dV/dx = −Q·2x. -/
theorem electron_drift_plus_diffusion_eq_quasi_fermi_gradient_example (x : ℝ) (hx : 0 < x) :
    (-exp (sin x - x ^ 2)) * deriv (fun x ↦ sin x) x + deriv (fun x ↦ exp (sin x - x ^ 2)) x = (-exp (sin x - x ^ 2)) * 2 * x := by
  have hder1 : HasDerivAt (fun x ↦ sin x) _ x :=
    (hasDerivAt_id' _).sin
  have hder2 : HasDerivAt (fun x ↦ exp (sin x - x ^ 2)) _ x :=
    ((hasDerivAt_id' _).sin.fun_sub ((hasDerivAt_id' _).fun_pow 2)).exp
  rw [hder1.deriv, hder2.deriv]
  ring

/-- The small-signal energy per unit channel capacitance, (p1² + p1·p2 + p2²)/6, equals half the sum of (p1 + p2)²/4 and (p1 − p2)²/12. -/
theorem small_signal_energy_eq_sum_of_squares (p1 p2 : ℝ) :
    (p1 ^ 2 + p1 * p2 + p2 ^ 2) / 6 = ((p1 + p2) ^ 2 / 4 + (p1 - p2) ^ 2 / 12) / 2 := by
  ring

/-- For real z > 0, the sinh voltage profile with amplitude p1 at the source (xi = 0) and p2 at the drain (xi = 1) has slope p2·z·coth z − p1·z/sinh z with respect to xi at the drain. -/
theorem sinh_voltage_profile_slope_at_drain (z p1 p2 : ℝ) (hz : 0 < z) :
    deriv (fun xi ↦ (p1 * sinh (z * (1 - xi)) + p2 * sinh (z * xi)) / sinh z) 1 = p2 * z * cosh z / sinh z - p1 * z / sinh z := by
  have hder : HasDerivAt (fun xi ↦ (p1 * sinh (z * (1 - xi)) + p2 * sinh (z * xi)) / sinh z) _ 1 :=
    (((((hasDerivAt_id' _).const_sub 1).const_mul z).sinh.const_mul p1).fun_add (((hasDerivAt_id' _).const_mul z).sinh.const_mul p2)).div_const (sinh z)
  rw [hder.deriv]
  simp
  ring

/-- For yy > 0, the reciprocal of the derivative of yy + ln yy with respect to yy is yy/(1 + yy). Under the Boltzmann charge law this is the capacitance per area dQ/du in units of Cox. -/
theorem reduced_channel_capacitance_from_charge_law (yy : ℝ) (hyy : 0 < yy) (hne : deriv (fun yy ↦ yy + log yy) yy ≠ 0) :
    1 / deriv (fun yy ↦ yy + log yy) yy = yy / (1 + yy) := by
  have hder : HasDerivAt (fun yy ↦ yy + log yy) _ yy :=
    (hasDerivAt_id' _).fun_add ((hasDerivAt_id' _).log (by positivity))
  rw [hder.deriv]
  field_simp
  ring

/-- For yy > 0, the derivative of ln(yy/(1 + yy)) with respect to yy, multiplied by φt·dyy/du = yy/(1 + yy), equals 1/(1 + yy)². This is φt times the logarithmic slope of the channel capacitance with respect to u. -/
theorem reduced_logarithmic_slope_of_capacitance (yy : ℝ) (hyy : 0 < yy) :
    deriv (fun yy ↦ log (yy / (1 + yy))) yy * yy / (1 + yy) = 1 / (1 + yy) ^ 2 := by
  have hder : HasDerivAt (fun yy ↦ log (yy / (1 + yy))) _ yy :=
    ((hasDerivAt_id' _).fun_div ((hasDerivAt_id' _).const_add 1) (by positivity)).log (by positivity)
  rw [hder.deriv]
  field_simp
  ring

/-- For yy > 0, the derivative of ln yy with respect to yy, multiplied by φt·dyy/du = yy/(1 + yy), equals 1/(1 + yy). This is φt times the logarithmic slope with respect to u of the channel conductance, which is proportional to yy at constant mobility. -/
theorem reduced_logarithmic_slope_of_conductance (yy : ℝ) (hyy : 0 < yy) :
    deriv (fun yy ↦ log yy) yy * yy / (1 + yy) = 1 / (1 + yy) := by
  have hder : HasDerivAt (fun yy ↦ log yy) _ yy :=
    (hasDerivAt_id' _).log (by positivity)
  rw [hder.deriv]
  field_simp

end TransistorChannelDriftDiffusionCurrentAnd
